import Mathlib

/-!
# Two-step oxidation of hydrogen-terminated Si(100)

Independent surface sites on hydrogen-terminated Si(100) in dry oxygen first lose their hydrogen protection, with rate constant a, and are then oxidised, with rate constant b. Both steps are first order and irreversible, and every site is protected at time zero. The rate constants are positive and different, and the time t is positive.

At time t, the protected fraction of the sites is exp(−a·t), the bare fraction is B = a·(exp(−a·t) − exp(−b·t))/(b − a), and the oxidised fraction is X = 1 − (b·exp(−a·t) − a·exp(−b·t))/(b − a). These closed forms are premises.
-/

open Real

namespace TwoStepOxidationOfHydrogenTerminated

/-- The time derivative of the bare fraction is the rate of hydrogen loss from protected sites minus the rate of oxidation of bare sites. -/
theorem deriv_bare_fraction_eq_hydrogen_loss_sub_oxidation (a b t B : ℝ) (ha : 0 < a) (hb : 0 < b) (ht : 0 < t) (hne : b - a ≠ 0)
    (eB : B = a * (exp ((-a) * t) - exp ((-b) * t)) / (b - a)) :
    deriv (fun t ↦ a * (exp ((-a) * t) - exp ((-b) * t)) / (b - a)) t = a * exp ((-a) * t) - b * B := by
  subst eB
  have hder : HasDerivAt (fun t ↦ a * (exp ((-a) * t) - exp ((-b) * t)) / (b - a)) _ t :=
    ((((hasDerivAt_id' _).const_mul (-a)).exp.fun_sub ((hasDerivAt_id' _).const_mul (-b)).exp).const_mul a).div_const (b - a)
  rw [hder.deriv]
  field_simp
  ring

/-- Subtracting the protected and bare fractions from one gives the oxidised fraction. -/
theorem one_sub_protected_sub_bare_eq_oxidised (a b t B X : ℝ) (ha : 0 < a) (hb : 0 < b) (ht : 0 < t) (hne : b - a ≠ 0)
    (eB : B = a * (exp ((-a) * t) - exp ((-b) * t)) / (b - a))
    (eX : X = 1 - (b * exp ((-a) * t) - a * exp ((-b) * t)) / (b - a)) :
    1 - exp ((-a) * t) - B = X := by
  subst eX eB
  field_simp
  ring

/-- The time derivative of the oxidised fraction is the rate constant of oxidation times the bare fraction. -/
theorem deriv_oxidised_fraction_eq_rate_constant_mul_bare (a b t B : ℝ) (ha : 0 < a) (hb : 0 < b) (ht : 0 < t) (hne : b - a ≠ 0)
    (eB : B = a * (exp ((-a) * t) - exp ((-b) * t)) / (b - a)) :
    deriv (fun t ↦ 1 - (b * exp ((-a) * t) - a * exp ((-b) * t)) / (b - a)) t = b * B := by
  subst eB
  have hder : HasDerivAt (fun t ↦ 1 - (b * exp ((-a) * t) - a * exp ((-b) * t)) / (b - a)) _ t :=
    (((((hasDerivAt_id' _).const_mul (-a)).exp.const_mul b).fun_sub (((hasDerivAt_id' _).const_mul (-b)).exp.const_mul a)).div_const (b - a)).const_sub 1
  rw [hder.deriv]
  ring

end TwoStepOxidationOfHydrogenTerminated
